import Mathlib

/-!
# Hard rods on a line: packing fraction and long-wave response

Hard rods of length σ on a line (the Tonks gas) have pressure P, chemical potential μ, inverse temperature β and thermal wavelength Λ. The reduced pressure b = βPσ > 0 is taken to obey b + ln b = ν, where ν = βμ + ln(σ/Λ). The packing fraction is d1 = η = db/dν. Its derivative with respect to ν is d2 = dη/dν, written by the chain rule as η·dη/db. The symbol gz stands for 1/(1 + b) = 1 − η.

The structure factor S gives the linear response of the density to a weak field of wavenumber k. With q = kσ, its long-wave expansion is taken as given: 1/S = (1 + b)² − b(4 + b)q²/12 + O(q⁴). Thus b(4 + b)/(1 + b)² is the coefficient of q²/12 in S(q)/S(0).
-/

open Real

namespace HardRodsOnALinePacking

/-- For b > 0, the reciprocal of dν/db, with ν = b + ln b and this derivative assumed nonzero, equals b/(1 + b). This reciprocal is the packing fraction db/dν. -/
theorem packing_fraction_from_reduced_pressure (b : ℝ) (hb : 0 < b) (hne : deriv (fun b ↦ b + log b) b ≠ 0) :
    1 / deriv (fun b ↦ b + log b) b = b / (1 + b) := by
  have hder : HasDerivAt (fun b ↦ b + log b) _ b :=
    (hasDerivAt_id' _).fun_add ((hasDerivAt_id' _).log (by positivity))
  rw [hder.deriv]
  field_simp
  ring

/-- With η = b/(1 + b), the coefficient b(4 + b)/(1 + b)² of q²/12 in S(q)/S(0) equals η(4 − 3η). -/
theorem long_wave_coefficient_in_terms_of_packing_fraction (b d1 : ℝ) (hb : 0 < b) (ed1 : d1 = b / (1 + b)) :
    b * (4 + b) / (1 + b) ^ 2 = d1 * (4 - 3 * d1) := by
  subst ed1
  field_simp
  ring

/-- With η = b/(1 + b) and dη/dν = η·dη/db, the relative response (1/η)·dη/dν of the packing fraction to the reduced chemical potential equals 1/(1 + b)², that is, (1 − η)². -/
theorem relative_density_response_to_chemical_potential (b d1 d2 gz : ℝ) (hb : 0 < b) (ed1 : d1 = b / (1 + b))
    (ed2 : d2 = d1 * deriv (fun b ↦ b / (1 + b)) b) (egz : gz = 1 / (1 + b)) :
    d2 / d1 = gz ^ 2 := by
  subst egz ed2 ed1
  have hder : HasDerivAt (fun b ↦ b / (1 + b)) _ b :=
    (hasDerivAt_id' _).fun_div ((hasDerivAt_id' _).const_add 1) (by positivity)
  rw [hder.deriv]
  field_simp
  ring

end HardRodsOnALinePacking
